import Mathlib

/-!
# Radical modification of a deep hole's wall: coverage and the balance without recombination

Radicals diffuse, without gas collisions, into a deep cylindrical hole of diameter dd. Its initially bare wall has nn sites per unit area. An arriving radical permanently modifies a site and is consumed with probability ss·(1 − θ), where θ is the modified fraction and ss is the constant reaction probability on bare sites. The local fluence q counts arrivals per unit wall area, integrated over time; u = ss·q/nn is the reduced fluence.

The site balance reads nn·dθ/dq = ss·(1 − θ). Without recombination, the time-integrated radical balance with the Knudsen diffusion coefficient reads d²u/dz² = (3·ss/dd²)·(1 − exp(−u)), where z is the depth. Its first integral for bounded u is (du/dz)² = (6·ss/dd²)·(u − 1 + exp(−u)). The theorems check the differentiation steps behind the coverage formula and this first integral. All their variables are positive.
-/

open Real

namespace RadicalModificationOfADeepHole

/-- The coverage θ = 1 − exp(−ss·q/nn), as a function of the local fluence q, satisfies the site balance nn·dθ/dq = ss·(1 − θ). -/
theorem exponential_coverage_satisfies_site_balance (q ss nn : ℝ) (hq : 0 < q) (hss : 0 < ss) (hnn : 0 < nn) :
    nn * deriv (fun q ↦ 1 - exp ((-ss) * q / nn)) q = ss * (1 - (1 - exp ((-ss) * q / nn))) := by
  have hder : HasDerivAt (fun q ↦ 1 - exp ((-ss) * q / nn)) _ q :=
    (((hasDerivAt_id' _).const_mul (-ss)).div_const nn).exp.const_sub 1
  rw [hder.deriv]
  field_simp
  ring

/-- Half the derivative with respect to u of (6·ss/dd²)·(u − 1 + exp(−u)), the expression for (du/dz)² without recombination, equals (3·ss/dd²)·(1 − exp(−u)), the modification term of the radical balance. -/
theorem half_derivative_of_first_integral_eq_modification_term (dd u ss : ℝ) (hdd : 0 < dd) (hu : 0 < u) (hss : 0 < ss) :
    deriv (fun u ↦ 6 * ss / dd ^ 2 * (u - 1 + exp (-u))) u / 2 = 3 * ss / dd ^ 2 * (1 - exp (-u)) := by
  have hder : HasDerivAt (fun u ↦ 6 * ss / dd ^ 2 * (u - 1 + exp (-u))) _ u :=
    (((hasDerivAt_id' _).sub_const 1).fun_add (hasDerivAt_id' _).fun_neg.exp).const_mul (6 * ss / dd ^ 2)
  rw [hder.deriv]
  ring

end RadicalModificationOfADeepHole
